import Mathlib

/-!
# Acid attack on tin oxide through a retained salt layer with a finite acid supply

Succinic acid in a well-mixed flux dissolves tin(II) oxide on solder powder, leaving a salt layer. Assumed are flat layers, an irreversible first-order surface reaction and quasi-steady diffusion through the salt.

Here ss is the oxide thickness consumed, zz·ss the salt thickness, DD the salt's permeability and kk the surface rate constant. The acid concentration in the flux is cc; ci is that at the oxide, expressed as the equilibrium flux concentration.

Without fresh acid, cc = c₀(1 − ss/SS), where c₀ is the initial concentration and SS the oxide thickness that would exhaust the acid. Scaled time means time multiplied by c₀ and the oxide's molar volume, divided by the moles of acid per mole of oxide. Finally, bb = kk·zz·ss/DD is the ratio of the salt resistance zz·ss/DD to the reaction resistance 1/kk.
-/

open Real

namespace AcidAttackOnTinOxideThrough

/-- With ci = cc/(1 + kk·zz·ss/DD), the rate per area at which acid diffuses through the salt layer equals the surface reaction rate kk·ci. -/
theorem interface_concentration_balances_diffusion_and_reaction (cc kk zz DD ss ci : ℝ) (hcc : 0 < cc) (hkk : 0 < kk) (hzz : 0 < zz) (hDD : 0 < DD)
    (hss : 0 < ss) (eci : ci = cc / (1 + kk * zz * ss / DD)) :
    DD * (cc - ci) / (zz * ss) = kk * ci := by
  subst eci
  field_simp
  ring

/-- With ci = cc/(1 + kk·zz·ss/DD), the surface reaction rate kk·ci equals cc divided by the sum of the reaction resistance and the salt resistance. -/
theorem reaction_rate_eq_concentration_over_series_resistance (cc kk zz DD ss ci : ℝ) (hcc : 0 < cc) (hkk : 0 < kk) (hzz : 0 < zz) (hDD : 0 < DD)
    (hss : 0 < ss) (eci : ci = cc / (1 + kk * zz * ss / DD)) :
    kk * ci = cc / (1 / kk + zz * ss / DD) := by
  subst eci
  field_simp

/-- For ss ≠ SS, the logarithmic expression, which for ss < SS is the scaled removal time with acid depletion, has as its derivative with respect to ss the total resistance divided by 1 − ss/SS. For ss < SS this divisor is the fraction of acid remaining. -/
theorem deriv_closed_form_time_eq_resistance_over_acid_fraction (kk zz DD ss SS : ℝ) (hkk : 0 < kk) (hzz : 0 < zz) (hDD : 0 < DD) (hss : 0 < ss)
    (hSS : 0 < SS) (hne : 1 - ss / SS ≠ 0) :
    deriv (fun ss ↦ SS * ((-(1 / kk + zz * SS / DD)) * log (1 - ss / SS) - zz * ss / DD)) ss = (1 / kk + zz * ss / DD) / (1 - ss / SS) := by
  have hder : HasDerivAt (fun ss ↦ SS * ((-(1 / kk + zz * SS / DD)) * log (1 - ss / SS) - zz * ss / DD)) _ ss :=
    ((((((hasDerivAt_id' _).div_const SS).const_sub 1).log hne).const_mul (-(1 / kk + zz * SS / DD))).fun_sub (((hasDerivAt_id' _).const_mul zz).div_const DD)).const_mul SS
  rw [hder.deriv]
  grind

/-- The factor (1/2 + bb/3)/(1 + bb/2), which multiplies ss/SS in the first-order relative increase of the removal time due to depletion, equals (3 + 2·bb)/(3·(2 + bb)). -/
theorem first_order_time_correction_factor_simplifies (bb : ℝ) (hbb : 0 < bb) :
    (1 / 2 + bb / 3) / (1 + bb / 2) = (3 + 2 * bb) / (3 * (2 + bb)) := by
  field_simp

end AcidAttackOnTinOxideThrough
